import Mathlib

/-!
# Luttinger liquid: chiral charge fields and the bulk and end tunnelling exponents

A one-dimensional conductor with Nc equivalent channels and only a long-wavelength density interaction has, after bosonisation, Nc − 1 free neutral modes and one charge mode with fields p = φ_ρ, th = θ_ρ, velocity u and Luttinger parameter Ks = K_ρ > 0. The right- and left-moving charge fields are chp = p/√Ks − √Ks·th and chm = −p/√Ks − √Ks·th. In the energy identity, p, th, chp and chm denote these fields' x-derivatives. Fields are treated as real numbers. Further, cc = (1/√Ks + √Ks)/2 and ss = (1/√Ks − √Ks)/2.

A chiral field's weight is its squared coefficient in a right-moving electron's phase. The charge mode enters with coefficient 1/√Nc; the neutral modes share weight 1 − 1/Nc. At an open end, the two charge amplitudes add before squaring. The total weight minus one is the exponent of the tunnelling density of states.
-/

open Real

namespace LuttingerLiquidChiralChargeFieldsAnd

/-- The energy density of the charge mode divided by u, [K_ρ(∂ₓθ_ρ)² + (∂ₓφ_ρ)²/K_ρ]/(2π), equals [(∂ₓχ₊)² + (∂ₓχ₋)²]/(4π), where χ₊ and χ₋ are the right- and left-moving charge fields. -/
theorem charge_energy_density_in_chiral_fields (Ks p th chm chp : ℝ) (hKs : 0 < Ks) (echm : chm = (-p) / √Ks - √Ks * th)
    (echp : chp = p / √Ks - √Ks * th) :
    (chp ^ 2 + chm ^ 2) / (4 * π) = (Ks * th ^ 2 + p ^ 2 / Ks) / (2 * π) := by
  subst echp echm
  field_simp
  rw [Real.sq_sqrt (by positivity)]
  ring

/-- The combination φ_ρ − θ_ρ in the phase of a right-moving electron equals cc times the right-moving charge field plus ss times the left-moving one. -/
theorem right_mover_charge_phase_in_chiral_fields (Ks p th cc chm chp ss : ℝ) (hKs : 0 < Ks) (ecc : cc = (1 / √Ks + √Ks) / 2)
    (echm : chm = (-p) / √Ks - √Ks * th) (echp : chp = p / √Ks - √Ks * th)
    (ess : ss = (1 / √Ks - √Ks) / 2) :
    cc * chp + ss * chm = p - th := by
  subst ess echp echm ecc
  field_simp
  ring

/-- The coefficients of the right- and left-moving charge fields satisfy cc² − ss² = 1. -/
theorem chiral_coefficients_sq_sub_sq_eq_one (Ks cc ss : ℝ) (hKs : 0 < Ks) (ecc : cc = (1 / √Ks + √Ks) / 2)
    (ess : ss = (1 / √Ks - √Ks) / 2) :
    cc ^ 2 - ss ^ 2 = 1 := by
  subst ess ecc
  field_simp
  ring

/-- In the bulk, the charge weight (cc² + ss²)/Nc and the neutral weight 1 − 1/Nc add up to 1 + α, with α = (Ks + 1/Ks − 2)/(2·Nc). -/
theorem bulk_total_weight_eq_one_add_bulk_exponent (Ks Nc cc ss : ℝ) (hKs : 0 < Ks) (hNc : 0 < Nc) (ecc : cc = (1 / √Ks + √Ks) / 2)
    (ess : ss = (1 / √Ks - √Ks) / 2) :
    (cc ^ 2 + ss ^ 2) / Nc + 1 - 1 / Nc = 1 + (Ks + 1 / Ks - 2) / (2 * Nc) := by
  subst ess ecc
  field_simp
  rw [Real.sq_sqrt (by positivity)]
  ring

/-- At an open end, the charge weight (cc + ss)²/Nc and the neutral weight 1 − 1/Nc add up to 1 + α_end, with α_end = (1/Ks − 1)/Nc. -/
theorem end_total_weight_eq_one_add_end_exponent (Ks Nc cc ss : ℝ) (hKs : 0 < Ks) (hNc : 0 < Nc) (ecc : cc = (1 / √Ks + √Ks) / 2)
    (ess : ss = (1 / √Ks - √Ks) / 2) :
    (cc + ss) ^ 2 / Nc + 1 - 1 / Nc = 1 + (1 / Ks - 1) / Nc := by
  subst ess ecc
  field_simp
  rw [Real.sq_sqrt (by positivity)]
  ring

/-- The end and bulk exponents differ by α_end − α = (1/Ks − Ks)/(2·Nc). -/
theorem end_exponent_sub_bulk_exponent (Ks Nc : ℝ) (hKs : 0 < Ks) (hNc : 0 < Nc) :
    (1 / Ks - 1) / Nc - (Ks + 1 / Ks - 2) / (2 * Nc) = (1 / Ks - Ks) / (2 * Nc) := by
  ring

end LuttingerLiquidChiralChargeFieldsAnd
